import Mathlib

/-!
# Andreev amplitudes and the surface density of states of a clean metal bilayer

A clean metal film with a specular free surface lies on a clean semi-infinite backing with the same Fermi surface and no interface barrier. The gap is a real step. Electron and hole amplitudes u, w obey the linearised Andreev equations. A trajectory's surface density of states, relative to the normal state, is Re[(1+γ₀²)/(1−γ₀²)], with γ₀ = w/u at the surface.

For a metal with gap Δ, at energy E > Δ, r is its Andreev amplitude w/u, er = E/Δ and wr = Ω/Δ, where Ω/(ħv_F) is the wavenumber of u and w, and v_F the Fermi velocity. The theorems assume er = (1/r+r)/2 and wr = (1/r−r)/2.

For a superconducting film, q = |(γ₂−γ₁)/(1−γ₁γ₂)|, where γ₁ and γ₂ are the Andreev amplitudes of film and backing, and gz is γ₀ at a Tomasch resonance.
-/

open Real

namespace AndreevAmplitudesAndTheSurfaceDensity

/-- Written in terms of a positive Andreev amplitude r, the ratios E/Δ and Ω/Δ satisfy (E/Δ)² − (Ω/Δ)² = 1, which is the dispersion relation Ω² = E² − Δ². -/
theorem parametrisation_satisfies_dispersion_relation (r er wr : ℝ) (hr : 0 < r) (eer : er = (1 / r + r) / 2) (ewr : wr = (1 / r - r) / 2) :
    er ^ 2 - wr ^ 2 = 1 := by
  subst ewr eer
  field_simp
  ring

/-- With E/Δ and Ω/Δ written in terms of the Andreev amplitude r, the ratio Δ/(E + Ω) equals r. -/
theorem andreev_amplitude_eq_gap_div_energy_add_omega (r er wr : ℝ) (hr : 0 < r) (hne : er + wr ≠ 0) (eer : er = (1 / r + r) / 2)
    (ewr : wr = (1 / r - r) / 2) :
    1 / (er + wr) = r := by
  subst ewr eer
  field_simp
  ring

/-- The density-of-states expression (1 + r²)/(1 − r²) of a uniform superconductor with Andreev amplitude r equals the BCS form E/Ω. -/
theorem uniform_density_of_states_eq_bcs_form (r er wr : ℝ) (hr : 0 < r) (hne : 1 - r ^ 2 ≠ 0) (hne1 : wr ≠ 0)
    (eer : er = (1 / r + r) / 2) (ewr : wr = (1 / r - r) / 2) :
    (1 + r ^ 2) / (1 - r ^ 2) = er / wr := by
  subst ewr eer
  field_simp

/-- For a backing with Andreev amplitude r, the expression (1 − r⁴)/(1 + 2r² + r⁴), the surface density of states of a normal film when γ₀² = −r², equals the backing's Ω/E. -/
theorem normal_film_antiresonance_eq_omega_div_energy (r er wr : ℝ) (hr : 0 < r) (eer : er = (1 / r + r) / 2) (ewr : wr = (1 / r - r) / 2) :
    (1 - r ^ 4) / (1 + 2 * r ^ 2 + r ^ 4) = wr / er := by
  subst ewr eer
  field_simp
  ring

/-- For the Andreev amplitude r, the combination 2r/(1 − r²) equals Δ/Ω. -/
theorem amplitude_ratio_eq_gap_div_omega (r wr : ℝ) (hr : 0 < r) (hne : 1 - r ^ 2 ≠ 0) (hne1 : wr ≠ 0)
    (ewr : wr = (1 / r - r) / 2) :
    2 * r / (1 - r ^ 2) = 1 / wr := by
  subst ewr
  field_simp

/-- For the surface amplitude gz = (r + q)/(1 + rq) with q > 0, the density-of-states expression (1 + gz²)/(1 − gz²) equals [E(1 + q²) + 2Δq]/[Ω(1 − q²)]. Here r, Δ and Ω belong to the superconducting film. -/
theorem density_of_states_at_tomasch_resonance (r q er gz wr : ℝ) (hr : 0 < r) (hq : 0 < q) (hne : 1 - gz ^ 2 ≠ 0)
    (hne1 : wr * (1 - q ^ 2) ≠ 0) (eer : er = (1 / r + r) / 2)
    (egz : gz = (r + q) / (1 + r * q)) (ewr : wr = (1 / r - r) / 2) :
    (1 + gz ^ 2) / (1 - gz ^ 2) = (er * (1 + q ^ 2) + 2 * q) / (wr * (1 - q ^ 2)) := by
  subst ewr egz eer
  field_simp
  ring

end AndreevAmplitudesAndTheSurfaceDensity
